import Mathlib

/-!
# Critical thickness of a strained film: two dislocation criteria

A coherent film on a thick substrate is treated as an isotropic elastic solid with a free top surface. One criterion equates its strain energy per area with the energy of a screw dislocation spread over a width wd. The other asks when the first edge dislocations, in three arrays without interaction between lines, lower the total energy.

G is the shear modulus, nu the Poisson ratio, lam the first Lamé parameter, f the misfit (the in-plane strain, taken as positive), ez the strain normal to the film, th the film thickness, b the length of the Burgers vector and a a cubic lattice parameter. Lg stands for ln(th/b) at the critical thickness. T is the energy per length of an edge dislocation, u the inverse spacing of the lines in each array, and M = 2G(1 + nu)/(1 − nu).
-/

open Real

namespace CriticalThicknessOfAStrainedFilm

/-- The elastic energy density for in-plane strain f and normal strain ez is 2G(1 + nu)/(1 − nu)·f² plus a multiple of a square. The square vanishes at ez = −2·nu·f/(1 − nu). -/
theorem strain_energy_density_complete_square (G f ez nu lam : ℝ) (hG : 0 < G) (hf : 0 < f) (hnu : 0 < nu) (hne : 1 - 2 * nu ≠ 0)
    (hne1 : 1 - nu ≠ 0) (elam : lam = 2 * G * nu / (1 - 2 * nu)) :
    G * (2 * f ^ 2 + ez ^ 2) + lam * (2 * f + ez) ^ 2 / 2 = 2 * G * (1 + nu) / (1 - nu) * f ^ 2 + (G + lam / 2) * (ez + 2 * nu * f / (1 - nu)) ^ 2 := by
  subst elam
  field_simp
  ring

/-- At the thickness (1 − nu)/(1 + nu)·b²·Lg/(8π·wd·f²), the strain energy per area equals G·b²·Lg/(4π·wd), the energy of a screw dislocation spread over the width wd. -/
theorem strain_energy_eq_spread_screw_energy (G f b Lg wd nu : ℝ) (hG : 0 < G) (hf : 0 < f) (hb : 0 < b) (hLg : 0 < Lg) (hwd : 0 < wd)
    (hnu : 0 < nu) (hne : 1 - nu ≠ 0) :
    2 * G * (1 + nu) / (1 - nu) * f ^ 2 * ((1 - nu) / (1 + nu) * b ^ 2 * Lg / (8 * π * wd * f ^ 2)) = G * b ^ 2 * Lg / (4 * π * wd) := by
  field_simp
  ring

/-- With the width 2√2·a, the factor in front of the logarithm in the energy-balance thickness becomes (1 − nu)/(1 + nu)·b²/(16π√2·a·f²). -/
theorem thickness_prefactor_for_cubic_width (f b a nu : ℝ) (hf : 0 < f) (hb : 0 < b) (ha : 0 < a) (hnu : 0 < nu) :
    (1 - nu) / (1 + nu) * b ^ 2 / (8 * π * (2 * √2 * a) * f ^ 2) = (1 - nu) / (1 + nu) * b ^ 2 / (16 * π * √2 * a * f ^ 2) := by
  ring

/-- The derivative of th/ln(th/b) with respect to the thickness th is (ln(th/b) − 1)/ln(th/b)², for th different from b. -/
theorem deriv_thickness_div_log (b th : ℝ) (hb : 0 < b) (hth : 0 < th) (hne : log (th / b) ≠ 0)
    (hne1 : (log (th / b)) ^ 2 ≠ 0) :
    deriv (fun th ↦ th / log (th / b)) th = (log (th / b) - 1) / (log (th / b)) ^ 2 := by
  have hder : HasDerivAt (fun th ↦ th / log (th / b)) _ th :=
    (hasDerivAt_id' _).fun_div (((hasDerivAt_id' _).div_const b).log (by positivity)) hne
  rw [hder.deriv]
  field_simp

/-- The derivative of the film's energy per area with respect to the inverse line spacing u, taken at u = 0, is 3T − 3M·th·f·b. -/
theorem deriv_energy_at_zero_dislocation_density (f b th T M : ℝ) (hf : 0 < f) (hb : 0 < b) (hth : 0 < th) (hT : 0 < T) (hM : 0 < M) :
    deriv (fun u ↦ M * th * (f - 3 * b * u / 2) ^ 2 + 3 * T * u) 0 = 3 * T - 3 * M * th * f * b := by
  have hder : HasDerivAt (fun u ↦ M * th * (f - 3 * b * u / 2) ^ 2 + 3 * T * u) _ 0 :=
    ((((((hasDerivAt_id' _).const_mul (3 * b)).div_const 2).const_sub f).fun_pow 2).const_mul (M * th)).fun_add ((hasDerivAt_id' _).const_mul (3 * T))
  rw [hder.deriv]
  ring

/-- At the thickness b·Lg/(8π(1 + nu)·f), the product of M, thickness, misfit and b equals G·b²·Lg/(4π(1 − nu)), the energy per length of an edge dislocation. -/
theorem equilibrium_thickness_balances_edge_energy (G f b Lg nu : ℝ) (hG : 0 < G) (hf : 0 < f) (hb : 0 < b) (hLg : 0 < Lg) (hnu : 0 < nu)
    (hne : 1 - nu ≠ 0) (hne1 : 4 * π * (1 - nu) ≠ 0) :
    2 * G * (1 + nu) / (1 - nu) * (b * Lg / (8 * π * (1 + nu) * f)) * f * b = G * b ^ 2 * Lg / (4 * π * (1 - nu)) := by
  field_simp
  ring

/-- If the width in the energy-balance criterion is replaced by (1 − nu)·b/f, the factor in front of its logarithm becomes that of the equilibrium criterion, b/(8π(1 + nu)·f). -/
theorem misfit_dependent_width_gives_equilibrium_prefactor (f b nu : ℝ) (hf : 0 < f) (hb : 0 < b) (hnu : 0 < nu)
    (hne : 8 * π * ((1 - nu) * b / f) * f ^ 2 ≠ 0) :
    (1 - nu) / (1 + nu) * b ^ 2 / (8 * π * ((1 - nu) * b / f) * f ^ 2) = b / (8 * π * (1 + nu) * f) := by
  grind

/-- The logarithmic derivative of th/ln(th/b) with respect to the thickness th is 1 − 1/ln(th/b), for th different from b. -/
theorem log_deriv_thickness_div_log (b th : ℝ) (hb : 0 < b) (hth : 0 < th) (hne : log (th / b) ≠ 0) :
    th * deriv (fun th ↦ log (th / log (th / b))) th = 1 - 1 / log (th / b) := by
  have hder : HasDerivAt (fun th ↦ log (th / log (th / b))) _ th :=
    ((hasDerivAt_id' _).fun_div (((hasDerivAt_id' _).div_const b).log (by positivity)) hne).log (by positivity)
  rw [hder.deriv]
  field_simp

/-- At fixed thickness th, the expression b²·ln(th/b)/th, to which the width wd from the energy balance is proportional, has the logarithmic derivative 2 − 1/ln(th/b) with respect to b. -/
theorem log_deriv_burgers_factor_of_width (b th : ℝ) (hb : 0 < b) (hth : 0 < th) (hne : log (th / b) ≠ 0) :
    b * deriv (fun b ↦ log (b ^ 2 * log (th / b) / th)) b = 2 - 1 / log (th / b) := by
  have hder : HasDerivAt (fun b ↦ log (b ^ 2 * log (th / b) / th)) _ b :=
    ((((hasDerivAt_id' _).fun_pow 2).fun_mul (((hasDerivAt_const _ th).fun_div (hasDerivAt_id' _) (by positivity)).log (by positivity))).div_const th).log (by positivity)
  rw [hder.deriv]
  field_simp
  ring

end CriticalThicknessOfAStrainedFilm
